import Mathlib

/-!
# Derivative identities for the generating function of the velocity polynomials in the Kramers equation

A particle of mass m moves in a one-dimensional potential, coupled to a bath at temperature T that supplies constant friction and Gaussian white noise. Its phase-space density obeys the Kramers equation. The velocity moments of this equation are taken with polynomials Pₖ(v), defined by the generating function G(s, v) = exp(sv − θs²/2) = Σₖ Pₖ(v) sᵏ/k!, where θ = k_B T/m and k_B is Boltzmann's constant.

In the theorems, v is the velocity, s is the auxiliary variable of the generating function (an inverse velocity), th is θ, the thermal variance of the velocity, and Gen is the value G(s, v). Each derivative is a partial derivative of G, with respect to v or to s, with the other variable and θ held fixed. Both theorems assume that v, s and th are positive.
-/

open Real

namespace DerivativeIdentitiesForTheGeneratingFunction

/-- The derivative of the generating function G = exp(sv − θs²/2) with respect to the velocity v equals s times G: ∂G/∂v = sG. -/
theorem generating_function_velocity_derivative (v s th Gen : ℝ) (hv : 0 < v) (hs : 0 < s) (hth : 0 < th)
    (eGen : Gen = exp (s * v - th * s ^ 2 / 2)) :
    deriv (fun v ↦ exp (s * v - th * s ^ 2 / 2)) v = s * Gen := by
  subst eGen
  have hder : HasDerivAt (fun v ↦ exp (s * v - th * s ^ 2 / 2)) _ v :=
    (((hasDerivAt_id' _).const_mul s).sub_const (th * s ^ 2 / 2)).exp
  rw [hder.deriv]
  ring

/-- The velocity times the generating function G = exp(sv − θs²/2) equals the derivative of G with respect to s plus θs times G: vG = ∂G/∂s + θsG. -/
theorem velocity_times_generating_function (v s th Gen : ℝ) (hv : 0 < v) (hs : 0 < s) (hth : 0 < th)
    (eGen : Gen = exp (s * v - th * s ^ 2 / 2)) :
    v * Gen = deriv (fun s ↦ exp (s * v - th * s ^ 2 / 2)) s + th * s * Gen := by
  subst eGen
  have hder : HasDerivAt (fun s ↦ exp (s * v - th * s ^ 2 / 2)) _ s :=
    (((hasDerivAt_id' _).mul_const v).fun_sub ((((hasDerivAt_id' _).fun_pow 2).const_mul th).div_const 2)).exp
  rw [hder.deriv]
  ring

end DerivativeIdentitiesForTheGeneratingFunction
